import Mathlib

/-!
# Vacancy contributions to the expansion, compressibility and heat capacity of a metal

An elemental metal with a fixed number of atoms, under hydrostatic pressure, contains non-interacting vacancies in equilibrium, treated to first order in their concentration. When temperature or pressure changes, the vacancy concentration changes too. This adds a response part to each of three quantities: cn·vf·hf/(w0·k·Ts²) to the volumetric expansion coefficient, cn·vf²/(w0·k·Ts) to the isothermal compressibility, and cn·hf²/(k·Ts²) to the heat capacity per atom at constant pressure.

Here k is the Boltzmann constant, Ts the absolute temperature, w0 the volume per atom of the perfect crystal, cn the number of vacancies per atom, and vf and hf the formation volume and formation enthalpy of one vacancy. For two independent kinds of defect, c1 and c2 are the concentrations per atom, v1 and v2 the formation volumes, and h1 and h2 the formation enthalpies; their response parts add.
-/

open Real

namespace VacancyContributionsToTheExpansionCompressibility

/-- The response part of the expansion coefficient divided by that of the heat capacity per atom equals vf/(w0·hf), which does not contain the vacancy concentration. -/
theorem expansion_to_heat_capacity_response_ratio (k Ts w0 vf hf cn : ℝ) (hk : 0 < k) (hTs : 0 < Ts) (hw0 : 0 < w0) (hvf : 0 < vf)
    (hhf : 0 < hf) (hcn : 0 < cn) :
    cn * vf * hf / (w0 * k * Ts ^ 2) / (cn * hf ^ 2 / (k * Ts ^ 2)) = vf / (w0 * hf) := by
  field_simp

/-- For one kind of vacancy, the response part of the heat capacity per atom times that of the compressibility equals Ts·w0 times the square of the response part of the expansion coefficient. -/
theorem heat_capacity_mul_compressibility_response (k Ts w0 vf hf cn : ℝ) (hk : 0 < k) (hTs : 0 < Ts) (hw0 : 0 < w0) (hvf : 0 < vf)
    (hhf : 0 < hf) (hcn : 0 < cn) :
    cn * hf ^ 2 / (k * Ts ^ 2) * (cn * vf ^ 2 / (w0 * k * Ts)) = Ts * w0 * (cn * vf * hf / (w0 * k * Ts ^ 2)) ^ 2 := by
  field_simp

/-- For two kinds of defect, the product of the total heat capacity and compressibility responses minus Ts·w0 times the square of the total expansion response equals c1·c2·(h1·v2 − h2·v1)²/(w0·k²·Ts³). -/
theorem response_product_difference_for_two_defect_kinds (k Ts w0 c1 c2 h1 h2 v1 v2 : ℝ) (hk : 0 < k) (hTs : 0 < Ts) (hw0 : 0 < w0) (hc1 : 0 < c1)
    (hc2 : 0 < c2) (hh1 : 0 < h1) (hh2 : 0 < h2) (hv1 : 0 < v1) (hv2 : 0 < v2) :
    (c1 * h1 ^ 2 + c2 * h2 ^ 2) / (k * Ts ^ 2) * (c1 * v1 ^ 2 + c2 * v2 ^ 2) / (w0 * k * Ts) - Ts * w0 * ((c1 * v1 * h1 + c2 * v2 * h2) / (w0 * k * Ts ^ 2)) ^ 2 = c1 * c2 * (h1 * v2 - h2 * v1) ^ 2 / (w0 * k ^ 2 * Ts ^ 3) := by
  field_simp
  ring

end VacancyContributionsToTheExpansionCompressibility
